import Mathlib

/-!
# Broken-symmetry exchange coupling: spin-gap scaling and the full-overlap limit

Two equal local spins s with H = −2J S_A·S_B have levels E(S) = −J[S(S+1) − 2s(s+1)] and S_max = 2s. For orthogonal magnetic orbitals, the broken-symmetry determinant lies D = 4s²J above the high-spin one.

In a two-centre spin-1 model, each centre has an active orbital (a or b) and a spin-½ spectator σ. Two electrons share a and b, with hopping −tt, on-site repulsion uu and Hund coupling −2·kk·(τ·σ), where τ is the active spin and tt, uu, kk > 0. The broken-symmetry state puts the up electron in cos(p/2)a + sin(p/2)b and the down electron in its mirror image, with overlap sin p. Its energy relative to the high-spin state is

d(p) = −2·tt·sin p + uu·sin²p/2 + kk·(1 − cos p).

For large tt, d is expanded in δ = π/2 − p.
-/

open Real

namespace BrokenSymmetryExchangeCouplingSpinGap

/-- For equal spins s > 0, the gap E(0) − E(S_max) in units of J equals 4s²(1 + 1/(2s)). With D = 4s²J, the gap is thus D(1 + 1/S_max). -/
theorem singlet_high_spin_gap_for_equal_spins (s : ℝ) (hs : 0 < s) :
    2 * s * (s + 1) + (2 * s * (2 * s + 1) - 2 * s * (s + 1)) = 4 * s ^ 2 * (1 + 1 / (2 * s)) := by
  field_simp
  ring

/-- At full overlap, p = π/2, the broken-symmetry energy d relative to the high-spin state equals −2·tt + uu/2 + kk. -/
theorem broken_symmetry_energy_at_full_overlap (tt uu kk : ℝ) (htt : 0 < tt) (huu : 0 < uu) (hkk : 0 < kk) :
    (-2) * tt * sin (π / 2) + uu * (sin (π / 2)) ^ 2 / 2 + kk * (1 - cos (π / 2)) = (-2) * tt + uu / 2 + kk := by
  norm_num

/-- At p = π/2, minus the derivative of d with respect to p, which is the slope of d with respect to δ = π/2 − p, equals −kk. -/
theorem broken_symmetry_energy_slope_at_full_overlap (tt uu kk : ℝ) (htt : 0 < tt) (huu : 0 < uu) (hkk : 0 < kk) :
    -deriv (fun p ↦ (-2) * tt * sin p + uu * (sin p) ^ 2 / 2 + kk * (1 - cos p)) (π / 2) = -kk := by
  have hder : HasDerivAt (fun p ↦ (-2) * tt * sin p + uu * (sin p) ^ 2 / 2 + kk * (1 - cos p)) _ (π / 2) :=
    (((hasDerivAt_id' _).sin.const_mul ((-2) * tt)).fun_add ((((hasDerivAt_id' _).sin.fun_pow 2).const_mul uu).div_const 2)).fun_add (((hasDerivAt_id' _).cos.const_sub 1).const_mul kk)
  rw [hder.deriv]
  norm_num

end BrokenSymmetryExchangeCouplingSpinGap
